import Mathlib

/-!
# Unitarity defect of the Douglas–Kroll–Hess transformation truncated at fourth order

The Douglas–Kroll–Hess method transforms the Dirac Hamiltonian with U = Σ aⱼWʲ, where W is an anti-Hermitian matrix with eigenvalues iw, w real. The coefficients are real, a₀ = a₁ = 1, and unitarity of U requires a₂ = 1/2 and a₄ = a₃ − 1/8; these values are taken as given. The free coefficient a₃ is called p3.

Truncation after W⁴ gives U₄ = f₄(W), with f₄(z) = 1 + z + z²/2 + p3·z³ + (p3 − 1/8)·z⁴ and U₄† = f₄(−W). In the theorems, z is a real variable standing in for W, f4 is f₄(z), and Acoef is p3 − 1/8 − p3². The eigenvalue of U₄U₄† − 1 belonging to iw is the deviation from unitarity d(w) = |f₄(iw)|² − 1; dq is its expression −Acoef·w⁶ + (p3 − 1/8)²·w⁸.
-/

open Real

namespace UnitarityDefectOfTheDouglasKroll

/-- For the fourth-order truncation, the product f₄(z)·f₄(−z) equals 1 + Acoef·z⁶ + (p3 − 1/8)²·z⁸. -/
theorem quartic_truncation_unitarity_product (z p3 Acoef f4 : ℝ) (eAcoef : Acoef = p3 - 1 / 8 - p3 ^ 2)
    (ef4 : f4 = 1 + z + z ^ 2 / 2 + p3 * z ^ 3 + (p3 - 1 / 8) * z ^ 4) :
    f4 * (1 + (-z) + (-z) ^ 2 / 2 + p3 * (-z) ^ 3 + (p3 - 1 / 8) * (-z) ^ 4) = 1 + Acoef * z ^ 6 + (p3 - 1 / 8) ^ 2 * z ^ 8 := by
  subst ef4 eAcoef
  ring

/-- The squares of the real part 1 − w²/2 + (p3 − 1/8)·w⁴ and the imaginary part w − p3·w³ of f₄(iw), added and reduced by 1, give −Acoef·w⁶ + (p3 − 1/8)²·w⁸. -/
theorem quartic_truncation_squared_modulus_deviation (w p3 Acoef dq : ℝ) (eAcoef : Acoef = p3 - 1 / 8 - p3 ^ 2)
    (edq : dq = (-Acoef) * w ^ 6 + (p3 - 1 / 8) ^ 2 * w ^ 8) :
    (1 - w ^ 2 / 2 + (p3 - 1 / 8) * w ^ 4) ^ 2 + (w - p3 * w ^ 3) ^ 2 - 1 = dq := by
  subst edq eAcoef
  ring

/-- At w = 1, the expression for the deviation from unitarity d(w) equals 2·p3² − 5·p3/4 + 9/64. -/
theorem unitarity_deviation_at_w_eq_one (p3 : ℝ) :
    (-(p3 - 1 / 8 - p3 ^ 2)) * 1 ^ 6 + (p3 - 1 / 8) ^ 2 * 1 ^ 8 = 2 * p3 ^ 2 - 5 * p3 / 4 + 9 / 64 := by
  ring

end UnitarityDefectOfTheDouglasKroll
